import Mathlib

/-!
# Surface displacements and capacitance fraction of a fully depleted film on a buried oxide

A fully depleted p-type semiconductor film of thickness L and permittivity ef lies between a front gate oxide and a buried oxide. The buried oxide has thickness b and permittivity eb. The coordinate x runs from 0 at the front surface of the film to L at its back surface, and the electric displacement is positive in the direction of increasing x. The acceptors are uniformly distributed, and the film contains no mobile charge between its surfaces. The potential in the film is p1·(1 − x/L) + p2·x/L − g·x·(L − x)/2, where p1 and p2 are its values at the front and back surfaces. The constant g is q·N_A/ef, with the elementary charge q and the acceptor density N_A. The capacitances per area are ef/L for the film and eb/b for the buried oxide.
-/

open Real

namespace SurfaceDisplacementsAndCapacitanceFractionOf

/-- For the given potential, the displacement in the film at the front surface is the film capacitance per area times p1 − p2, plus half the magnitude of the acceptor charge per area. -/
theorem displacement_at_front_surface (L g ef p1 p2 : ℝ) (hL : 0 < L) (hg : 0 < g) (hef : 0 < ef) (hp1 : 0 < p1) (hp2 : 0 < p2) :
    (-ef) * deriv (fun x ↦ p1 * (1 - x / L) + p2 * x / L - g * x * (L - x) / 2) 0 = ef * (p1 - p2) / L + ef * g * L / 2 := by
  have hder : HasDerivAt (fun x ↦ p1 * (1 - x / L) + p2 * x / L - g * x * (L - x) / 2) _ 0 :=
    (((((hasDerivAt_id' _).div_const L).const_sub 1).const_mul p1).fun_add (((hasDerivAt_id' _).const_mul p2).div_const L)).fun_sub ((((hasDerivAt_id' _).const_mul g).fun_mul ((hasDerivAt_id' _).const_sub L)).div_const 2)
  rw [hder.deriv]
  ring

/-- For the given potential, the displacement in the film at the back surface is the film capacitance per area times p1 − p2, minus half the magnitude of the acceptor charge per area. -/
theorem displacement_at_back_surface (L g ef p1 p2 : ℝ) (hL : 0 < L) (hg : 0 < g) (hef : 0 < ef) (hp1 : 0 < p1) (hp2 : 0 < p2) :
    (-ef) * deriv (fun x ↦ p1 * (1 - x / L) + p2 * x / L - g * x * (L - x) / 2) L = ef * (p1 - p2) / L - ef * g * L / 2 := by
  have hder : HasDerivAt (fun x ↦ p1 * (1 - x / L) + p2 * x / L - g * x * (L - x) / 2) _ L :=
    (((((hasDerivAt_id' _).div_const L).const_sub 1).const_mul p1).fun_add (((hasDerivAt_id' _).const_mul p2).div_const L)).fun_sub ((((hasDerivAt_id' _).const_mul g).fun_mul ((hasDerivAt_id' _).const_sub L)).div_const 2)
  rw [hder.deriv]
  ring

/-- The film capacitance divided by the sum of the film and buried-oxide capacitances, all per area, equals 1/(1 + eb·L/(ef·b)). -/
theorem film_capacitance_fraction_from_thicknesses (L ef eb b : ℝ) (hL : 0 < L) (hef : 0 < ef) (heb : 0 < eb) (hb : 0 < b) :
    ef / L / (ef / L + eb / b) = 1 / (1 + eb * L / (ef * b)) := by
  field_simp

end SurfaceDisplacementsAndCapacitanceFractionOf
